import Mathlib

/-!
# Silylene flux and its share of silicon growth from disilane in silane

In a well-mixed, steady hot zone, disilane splits reversibly into silane and silylene, SiH₂. Silylene is lost only by insertion into silane and at the surfaces, where each one adds one silicon atom to the film. Disilane and silane also react directly at the surface, leaving two silicon atoms and one per molecule.

sL is the volume of the zone divided by its total surface area. sD and sM are the number concentrations of disilane and silane in the zone. sk1 is the rate coefficient of disilane dissociation, skr that of silylene insertion into silane, and skw that of silylene loss at the surfaces. skd and skm are the coefficients of the direct surface reactions of disilane and silane. Jsym is the silylene flux to the surface per area, with its steady-state formula as a premise, and fsym is the probability that a silylene molecule ends at the surface.
-/

open Real

namespace SilyleneFluxAndItsShareOf

/-- The silylene flux divided by the total silicon flux, from silylene and the direct reactions of disilane and silane, equals the stated expression in the concentrations, the rate coefficients and the volume per surface. -/
theorem silylene_share_of_deposited_silicon (sL sM sD sk1 skr skw skd skm Jsym : ℝ) (hsL : 0 < sL) (hsM : 0 < sM) (hsD : 0 < sD)
    (hsk1 : 0 < sk1) (hskr : 0 < skr) (hskw : 0 < skw) (hskd : 0 < skd) (hskm : 0 < skm)
    (eJsym : Jsym = sL * sk1 * sD / (1 + skr * sM * sL / skw)) :
    Jsym / (Jsym + 2 * skd * sD + skm * sM) = 1 / (1 + (2 * skd + skm * sM / sD) * (1 / (sk1 * sL) + skr * sM / (sk1 * skw))) := by
  subst eJsym
  field_simp
  ring

/-- The logarithmic derivative of the silylene flux with respect to the silane concentration, with all other quantities fixed, is minus the probability that a silylene molecule inserts into silane. -/
theorem log_derivative_of_silylene_flux_in_silane_concentration (sL sM sD sk1 skr skw Jsym fsym : ℝ) (hsL : 0 < sL) (hsM : 0 < sM) (hsD : 0 < sD)
    (hsk1 : 0 < sk1) (hskr : 0 < skr) (hskw : 0 < skw)
    (eJsym : Jsym = sL * sk1 * sD / (1 + skr * sM * sL / skw))
    (efsym : fsym = 1 / (1 + skr * sM * sL / skw)) :
    sM * deriv (fun sM ↦ sL * sk1 * sD / (1 + skr * sM * sL / skw)) sM / Jsym = -(1 - fsym) := by
  subst efsym eJsym
  have hder : HasDerivAt (fun sM ↦ sL * sk1 * sD / (1 + skr * sM * sL / skw)) _ sM :=
    (hasDerivAt_const _ (sL * sk1 * sD)).fun_div (((((hasDerivAt_id' _).const_mul skr).mul_const sL).div_const skw).const_add 1) (by positivity)
  rw [hder.deriv]
  field_simp
  ring

/-- The logarithmic derivative of the silylene flux with respect to the volume per surface, with all other quantities fixed, equals the probability that a silylene molecule ends at the surface. -/
theorem log_derivative_of_silylene_flux_in_volume_per_surface (sL sM sD sk1 skr skw Jsym fsym : ℝ) (hsL : 0 < sL) (hsM : 0 < sM) (hsD : 0 < sD)
    (hsk1 : 0 < sk1) (hskr : 0 < skr) (hskw : 0 < skw)
    (eJsym : Jsym = sL * sk1 * sD / (1 + skr * sM * sL / skw))
    (efsym : fsym = 1 / (1 + skr * sM * sL / skw)) :
    sL * deriv (fun sL ↦ sL * sk1 * sD / (1 + skr * sM * sL / skw)) sL / Jsym = fsym := by
  subst efsym eJsym
  have hder : HasDerivAt (fun sL ↦ sL * sk1 * sD / (1 + skr * sM * sL / skw)) _ sL :=
    (((hasDerivAt_id' _).mul_const sk1).mul_const sD).fun_div ((((hasDerivAt_id' _).const_mul (skr * sM)).div_const skw).const_add 1) (by positivity)
  rw [hder.deriv]
  field_simp
  ring

end SilyleneFluxAndItsShareOf
